import Mathlib

/-!
# Mean cost and natural temperature of a Bayesian parameter ensemble

A model potential with n real parameters is fitted by minimising a quadratic cost C = Cs + ½ δᵀHδ. Here Cs > 0 is the minimum cost, δ is the displacement from the best-fit parameters, and H is the symmetric, positive definite Hessian, with determinant dH. Parameter sets are drawn from the density exp(−C/T)/Z, where the ensemble temperature T > 0 has the unit of the cost. Gaussian integration over all parameters gives

ln Z = −Cs/T + n ln(2πT)/2 − ln(dH)/2,

and the ensemble's mean cost is ⟨C⟩ = T² ∂(ln Z)/∂T. The theorems take these two expressions as given and evaluate the derivative with respect to T, treating n as a positive real number. By convention, the natural temperature is the one at which the mean excess cost ⟨C⟩ − Cs equals Cs.
-/

open Real

namespace MeanCostAndNaturalTemperatureOf

/-- At any temperature T > 0, the expression T² ∂(ln Z)/∂T for the mean cost equals the minimum cost Cs plus T/2 for each of the n parameters. -/
theorem mean_cost_from_log_partition_function (T Cs n dH : ℝ) (hT : 0 < T) (hCs : 0 < Cs) (hn : 0 < n) (hdH : 0 < dH) :
    T ^ 2 * deriv (fun T ↦ (-Cs) / T + n * log (2 * π * T) / 2 - log dH / 2) T = Cs + n * T / 2 := by
  have hder : HasDerivAt (fun T ↦ (-Cs) / T + n * log (2 * π * T) / 2 - log dH / 2) _ T :=
    (((hasDerivAt_const _ (-Cs)).fun_div (hasDerivAt_id' _) (by positivity)).fun_add (((((hasDerivAt_id' _).const_mul (2 * π)).log (by positivity)).const_mul n).div_const 2)).sub_const (log dH / 2)
  rw [hder.deriv]
  field_simp
  ring

/-- At the natural temperature T = 2Cs/n, the mean excess cost, expressed as T² ∂(ln Z)/∂T − Cs, equals the minimum cost Cs. -/
theorem mean_excess_cost_eq_minimum_cost_at_natural_temperature (Cs n dH : ℝ) (hCs : 0 < Cs) (hn : 0 < n) (hdH : 0 < dH) :
    (2 * Cs / n) ^ 2 * deriv (fun T ↦ (-Cs) / T + n * log (2 * π * T) / 2 - log dH / 2) (2 * Cs / n) - Cs = Cs := by
  have hder : HasDerivAt (fun T ↦ (-Cs) / T + n * log (2 * π * T) / 2 - log dH / 2) _ (2 * Cs / n) :=
    (((hasDerivAt_const _ (-Cs)).fun_div (hasDerivAt_id' _) (by positivity)).fun_add (((((hasDerivAt_id' _).const_mul (2 * π)).log (by positivity)).const_mul n).div_const 2)).sub_const (log dH / 2)
  rw [hder.deriv]
  field_simp
  ring

end MeanCostAndNaturalTemperatureOf
